import Mathlib

/-!
# Dielectric screening of the RPA pair interaction in the transcorrelated electron gas

Electrons of uniform density ns are treated in the transcorrelated method, in Hartree atomic units. The pair correlator u(r) = −(As/r)[1 − exp(−r/Cs)] has amplitude As and range Cs; uY is its Fourier transform at wave number k. In the random-phase approximation the effective pair interaction is taken as wY = 4π/k² + k²·uY − ns·k²·uY²: the Coulomb, Laplacian and directly contracted three-body terms. Its ratio to the bare Coulomb interaction is k²·wY/(4π).

Further, x = As·k², and es is the dielectric constant, an input. Matching the interaction's tail to 1/(es·r) requires 4π·ns·As² = 1 − 1/es. A spin-independent correlator is given Cs² = As. With Cs² = As for antiparallel and Cs² = 2·As for parallel spins (the cusp conditions), the ratios are taken as

f_a = (1/es + 2x)/[(1 + x)(1 + 2x)],
f_p = (1 + x)/(1 + 2x) − (1 − 1/es)[1/(1 + x)² + 1/(1 + 2x)²]/2.
-/

open Real

namespace DielectricScreeningOfTheRpaPair

/-- For the correlator uY = −4π·As/[k²(1 + k²Cs²)], the ratio of the effective to the bare Coulomb interaction is 1 − As·k²/(1 + k²Cs²) − 4π·ns·As²/(1 + k²Cs²)². -/
theorem effective_to_bare_interaction_ratio (k ns As Cs uY wY : ℝ) (hk : 0 < k) (hns : 0 < ns) (hAs : 0 < As) (hCs : 0 < Cs)
    (euY : uY = (-4) * π * As / (k ^ 2 * (1 + k ^ 2 * Cs ^ 2)))
    (ewY : wY = 4 * π / k ^ 2 + k ^ 2 * uY - ns * k ^ 2 * uY ^ 2) :
    k ^ 2 * wY / (4 * π) = 1 - As * k ^ 2 / (1 + k ^ 2 * Cs ^ 2) - 4 * π * ns * As ^ 2 / (1 + k ^ 2 * Cs ^ 2) ^ 2 := by
  subst ewY euY
  field_simp
  ring

/-- For the spin-independent correlator matched to the dielectric constant, the interaction ratio 1 − x/(1 + x) − (1 − 1/es)/(1 + x)² equals (1/es + x)/(1 + x)². -/
theorem spin_independent_ratio_as_single_fraction (x es : ℝ) (hx : 0 < x) (hes : 0 < es) :
    1 - x / (1 + x) - (1 - 1 / es) / (1 + x) ^ 2 = (1 / es + x) / (1 + x) ^ 2 := by
  field_simp
  ring

/-- The spin-independent interaction ratio (1/es + x)/(1 + x)² is the sum of (1/es)/(1 + x) and (1 − 1/es)·x/(1 + x)². -/
theorem spin_independent_ratio_splits_into_two_terms (x es : ℝ) (hx : 0 < x) (hes : 0 < es) :
    (1 / es + x) / (1 + x) ^ 2 = 1 / es / (1 + x) + (1 - 1 / es) * x / (1 + x) ^ 2 := by
  field_simp
  ring

/-- The expression f_a for the interaction ratio of antiparallel spins has the value 1/es at x = 0. -/
theorem antiparallel_ratio_at_zero_eq_inverse_dielectric_constant (es : ℝ) (hes : 0 < es) :
    (1 / es + 2 * 0) / ((1 + 0) * (1 + 2 * 0)) = 1 / es := by
  ring

/-- The expression f_p for the interaction ratio of parallel spins has the value 1/es at x = 0. -/
theorem parallel_ratio_at_zero_eq_inverse_dielectric_constant (es : ℝ) (hes : 0 < es) (hne : (1 + 0) ^ 2 ≠ 0) (hne1 : (1 + 2 * 0) ^ 2 ≠ 0) :
    (1 + 0) / (1 + 2 * 0) - (1 - 1 / es) * (1 / (1 + 0) ^ 2 + 1 / (1 + 2 * 0) ^ 2) / 2 = 1 / es := by
  ring

end DielectricScreeningOfTheRpaPair
